import Mathlib

/-!
# Curvature of a film-coated strip with free or restrained transverse bending

A thin, stressed film bends a homogeneous, isotropic, linearly elastic strip with Young's modulus Es, thickness hs and Poisson ratio nu. The film exerts the same force per unit width f along the length and across the width, and no external moment acts along the length. Thin-plate theory with small slopes supplies the formulas for the lengthwise curvatures, which are taken as premises: kfree for a strip free to curl across its width, kflat for one held flat across its width, and kpart for one whose transverse curvature is r times its lengthwise curvature.

For a height profile along the strip, kx is the uniform lengthwise curvature, g the slope at the centre point due to tilt, and d the distance from the centre point to each of two outer points on opposite sides. Heights are measured relative to the centre point.
-/

open Real

namespace CurvatureOfAFilmCoatedStrip

/-- At the same film force, the lengthwise curvature of a strip held flat across its width is 1 + nu times that of a freely curling strip. -/
theorem flat_to_free_curvature_ratio (Es hs f nu kflat kfree : ℝ) (hEs : 0 < Es) (hhs : 0 < hs) (hf : 0 < f) (hnu : 0 < nu)
    (hne : kfree ≠ 0) (ekflat : kflat = 6 * f * (1 - nu ^ 2) / (Es * hs ^ 2))
    (ekfree : kfree = 6 * f * (1 - nu) / (Es * hs ^ 2)) :
    kflat / kfree = 1 + nu := by
  subst ekfree ekflat
  grind

/-- At the same film force, the lengthwise curvature of a strip with curvature ratio r is (1 + nu)/(1 + nu · r) times that of a freely curling strip. -/
theorem partly_restrained_to_free_curvature_ratio (Es hs f nu r kfree kpart : ℝ) (hEs : 0 < Es) (hhs : 0 < hs) (hf : 0 < f) (hnu : 0 < nu)
    (hr : 0 < r) (hne : kfree ≠ 0) (ekfree : kfree = 6 * f * (1 - nu) / (Es * hs ^ 2))
    (ekpart : kpart = 6 * f * (1 - nu ^ 2) / (Es * hs ^ 2 * (1 + nu * r))) :
    kpart / kfree = (1 + nu) / (1 + nu * r) := by
  subst ekpart ekfree
  grind

/-- Twice the mean height of the two outer points, divided by the square of their distance from the centre point, equals the lengthwise curvature, whatever the tilt. -/
theorem curvature_from_mean_outer_height (kx g d : ℝ) (hkx : 0 < kx) (hg : 0 < g) (hd : 0 < d) :
    2 * (g * d + kx * d ^ 2 / 2 + ((-g) * d + kx * d ^ 2 / 2)) / 2 / d ^ 2 = kx := by
  field_simp
  ring

end CurvatureOfAFilmCoatedStrip
